import Mathlib

/-!
# Polarisation gap between the effective permittivities of a line grating in the zero-order model

Light falls normally on a layer of parallel lines separated by spaces, both isotropic and non-magnetic. In the zero-order model (vanishing period-to-wavelength ratio) the field is uniform across each line and each space. The symbols a and b are the relative permittivities of lines and spaces, here real and positive, and u > 0 is the volume fraction of the lines.

For an electric field along the lines, E is continuous at the sidewalls, giving the effective permittivity ε∥ = u·a + (1 − u)·b. Across the lines, D is continuous, giving ε⊥ = 1/(u/a + (1 − u)/b). The polarisation gap is G = ε∥ − ε⊥.

For vacuum spaces (b = 1), x = a − 1 is the real permittivity contrast, so ε∥ = 1 + u·x and ε⊥ = 1/(u/(1 + x) + 1 − u). Derivatives are with respect to x at fixed u.
-/

open Real

namespace PolarisationGapBetweenTheEffectivePermittivities

/-- The effective permittivity across the lines equals a·b/(u·b + (1 − u)·a), provided the denominators are nonzero. -/
theorem perpendicular_permittivity_as_single_fraction (a b u : ℝ) (ha : 0 < a) (hb : 0 < b) (hu : 0 < u) (hne : u / a + (1 - u) / b ≠ 0)
    (hne1 : u * b + (1 - u) * a ≠ 0) :
    1 / (u / a + (1 - u) / b) = a * b / (u * b + (1 - u) * a) := by
  field_simp

/-- The numerator of ε∥ − ε⊥ over the common denominator u·b + (1 − u)·a expands to u(1 − u)(a² + b²) + (u² + (1 − u)² − 1)·a·b. -/
theorem gap_numerator_expansion (a b u : ℝ) (ha : 0 < a) (hb : 0 < b) (hu : 0 < u) :
    (u * a + (1 - u) * b) * (u * b + (1 - u) * a) - a * b = u * (1 - u) * (a ^ 2 + b ^ 2) + (u ^ 2 + (1 - u) ^ 2 - 1) * a * b := by
  ring

/-- The coefficient u² + (1 − u)² − 1 of a·b in the numerator of the gap equals −2u(1 − u). -/
theorem gap_numerator_cross_coefficient (u : ℝ) (hu : 0 < u) :
    u ^ 2 + (1 - u) ^ 2 - 1 = (-2) * u * (1 - u) := by
  ring

/-- The gap ε∥ − ε⊥ equals u(1 − u)(a − b)²/(u·b + (1 − u)·a), provided the denominators are nonzero. -/
theorem polarisation_gap_closed_form (a b u : ℝ) (ha : 0 < a) (hb : 0 < b) (hu : 0 < u) (hne : u / a + (1 - u) / b ≠ 0)
    (hne1 : u * b + (1 - u) * a ≠ 0) :
    u * a + (1 - u) * b - 1 / (u / a + (1 - u) / b) = u * (1 - u) * (a - b) ^ 2 / (u * b + (1 - u) * a) := by
  grind

/-- For vacuum spaces and positive contrast x, the gap equals u(1 − u)x²/(1 + (1 − u)x), provided the denominators are nonzero. -/
theorem polarisation_gap_in_terms_of_contrast (u x : ℝ) (hu : 0 < u) (hx : 0 < x) (hne : u / (1 + x) + 1 - u ≠ 0)
    (hne1 : 1 + (1 - u) * x ≠ 0) :
    1 + u * x - 1 / (u / (1 + x) + 1 - u) = u * (1 - u) * x ^ 2 / (1 + (1 - u) * x) := by
  grind

/-- For vacuum spaces, the derivative of ε⊥ with respect to the contrast at x = 0 equals the volume fraction u of the lines. -/
theorem perpendicular_permittivity_slope_at_zero_contrast (u : ℝ) (hu : 0 < u) (hne : u / (1 + 0) + 1 - u ≠ 0) :
    deriv (fun x ↦ 1 / (u / (1 + x) + 1 - u)) 0 = u := by
  have hder : HasDerivAt (fun x ↦ 1 / (u / (1 + x) + 1 - u)) _ 0 :=
    (hasDerivAt_const _ 1).fun_div ((((hasDerivAt_const _ u).fun_div ((hasDerivAt_id' _).const_add 1) (by positivity)).add_const 1).sub_const u) (by positivity)
  rw [hder.deriv]
  ring

/-- For vacuum spaces, the derivative of the gap ε∥ − ε⊥ with respect to the contrast is zero at x = 0, so the gap has no term linear in the contrast. -/
theorem gap_slope_vanishes_at_zero_contrast (u : ℝ) (hu : 0 < u) (hne : u / (1 + 0) + 1 - u ≠ 0) :
    deriv (fun x ↦ 1 + u * x - 1 / (u / (1 + x) + 1 - u)) 0 = 0 := by
  have hder : HasDerivAt (fun x ↦ 1 + u * x - 1 / (u / (1 + x) + 1 - u)) _ 0 :=
    (((hasDerivAt_id' _).const_mul u).const_add 1).fun_sub ((hasDerivAt_const _ 1).fun_div ((((hasDerivAt_const _ u).fun_div ((hasDerivAt_id' _).const_add 1) (by positivity)).add_const 1).sub_const u) (by positivity))
  rw [hder.deriv]
  ring

end PolarisationGapBetweenTheEffectivePermittivities
